import Mathlib

/-!
# Lateral etching of a SiGe layer with etchant loss on the slit walls

A SiGe layer between two silicon sheets is etched from its edge, leaving a slit of height hh and depth X (the recess). Etchant atoms diffuse along it with diffusivity Ds; their density n is quasi-steady and equals n₀ at the mouth, x = 0. Per unit area, each wall removes atoms at the rate ws·n and the SiGe front at ks·n. With the decay length L = √(Ds·hh/(2·ws)) and b = ks·L/Ds, the profile is

n(x)/n₀ = [cosh((X−x)/L) + b·sinh((X−x)/L)]/[cosh(X/L) + b·sinh(X/L)].

The front advances in proportion to the atoms it consumes, starting from X = 0 at time t = 0 with etch rate R₀. In the dimensionless time tau = R₀·t/L, the recess is

X/L = ln[(tau + b + √(1+2·b·tau+tau²))/(1+b)].

These two expressions are taken as given.
-/

open Real

namespace LateralEtchingOfASigeLayer

/-- At the mouth of the slit, x = 0, the expression for the relative etchant density n(x)/n₀ equals 1. -/
theorem density_profile_meets_mouth_condition (X Ds ws ks hh : ℝ) (hX : 0 < X) (hDs : 0 < Ds) (hws : 0 < ws) (hks : 0 < ks)
    (hhh : 0 < hh) :
    (cosh ((X - 0) / √(Ds * hh / (2 * ws))) + ks * √(Ds * hh / (2 * ws)) / Ds * sinh ((X - 0) / √(Ds * hh / (2 * ws)))) / (cosh (X / √(Ds * hh / (2 * ws))) + ks * √(Ds * hh / (2 * ws)) / Ds * sinh (X / √(Ds * hh / (2 * ws)))) = 1 := by
  field_simp
  ring

/-- For positive b and tau, the derivative of the scaled recess X/L with respect to tau, which is the etch rate in units of R₀, equals 1/√(1 + 2·b·tau + tau²). -/
theorem scaled_etch_rate_eq_inverse_sqrt (b tau : ℝ) (hb : 0 < b) (htau : 0 < tau) :
    deriv (fun tau ↦ log ((tau + b + √(1 + 2 * b * tau + tau ^ 2)) / (1 + b))) tau = 1 / √(1 + 2 * b * tau + tau ^ 2) := by
  have hder : HasDerivAt (fun tau ↦ log ((tau + b + √(1 + 2 * b * tau + tau ^ 2)) / (1 + b))) _ tau :=
    ((((hasDerivAt_id' _).add_const b).fun_add (((((hasDerivAt_id' _).const_mul (2 * b)).const_add 1).fun_add ((hasDerivAt_id' _).fun_pow 2)).sqrt (by positivity))).div_const (1 + b)).log (by positivity)
  rw [hder.deriv]
  field_simp
  ring

/-- For positive b and tau, the derivative with respect to tau of tau/√(1 + 2·b·tau + tau²), the slope of X/L on a logarithmic time axis, equals (1 + b·tau)/(√(1 + 2·b·tau + tau²))³. -/
theorem derivative_of_recess_slope_on_log_time_axis (b tau : ℝ) (hb : 0 < b) (htau : 0 < tau) :
    deriv (fun tau ↦ tau / √(1 + 2 * b * tau + tau ^ 2)) tau = (1 + b * tau) / (√(1 + 2 * b * tau + tau ^ 2)) ^ 3 := by
  have hder : HasDerivAt (fun tau ↦ tau / √(1 + 2 * b * tau + tau ^ 2)) _ tau :=
    (hasDerivAt_id' _).fun_div (((((hasDerivAt_id' _).const_mul (2 * b)).const_add 1).fun_add ((hasDerivAt_id' _).fun_pow 2)).sqrt (by positivity)) (by positivity)
  rw [hder.deriv]
  field_simp
  rw [Real.sq_sqrt (by positivity)]
  ring

end LateralEtchingOfASigeLayer
